import Mathlib

/-!
# Radical flow through a long hole with wall recombination

Radicals diffuse in steady flow through a long, straight cylindrical hole of length L and diameter d. They collide only with the wall, which destroys a radical with small, uniform probability g per impact and re-emits the others diffusely. Density here means the density n that labels the wall's emission rate per area, n·v̄/4, with v̄ the mean speed.

The variable x is the distance from the inlet divided by L, so x = 1 is the outlet. The parameter q0 is (L/d)·√(3g). The first theorem takes the density relative to its inlet value, with zero density at the outlet; its negative derivative in x is the flux relative to that of a hole with g = 0 and the same end densities. The second takes the density up to a constant factor, with a nonzero outlet density. There b0·L is the distance beyond the outlet at which the tangent to the density profile at the outlet reaches zero.
-/

open Real

namespace RadicalFlowThroughALongHole

/-- For the relative density sinh(q0·(1 − x))/sinh q0, the flux at the outlet is q0/sinh q0 times the flux of the hole without wall loss. -/
theorem outlet_flux_relative_to_lossless_hole (q0 : ℝ) (hq0 : 0 < q0) :
    -deriv (fun x ↦ sinh (q0 * (1 - x)) / sinh q0) 1 = q0 / sinh q0 := by
  have hder : HasDerivAt (fun x ↦ sinh (q0 * (1 - x)) / sinh q0) _ 1 :=
    (((hasDerivAt_id' _).const_sub 1).const_mul q0).sinh.div_const (sinh q0)
  rw [hder.deriv]
  simp
  ring

/-- The density profile sinh(q0·(1 − x)) + b0·q0·cosh(q0·(1 − x)) satisfies the outlet condition that the density at x = 1 equals −b0 times its derivative in x there. -/
theorem profile_satisfies_outlet_condition (q0 b0 : ℝ) (hq0 : 0 < q0) (hb0 : 0 < b0) :
    (-b0) * deriv (fun x ↦ sinh (q0 * (1 - x)) + b0 * q0 * cosh (q0 * (1 - x))) 1 = sinh (q0 * (1 - 1)) + b0 * q0 * cosh (q0 * (1 - 1)) := by
  have hder : HasDerivAt (fun x ↦ sinh (q0 * (1 - x)) + b0 * q0 * cosh (q0 * (1 - x))) _ 1 :=
    (((hasDerivAt_id' _).const_sub 1).const_mul q0).sinh.fun_add ((((hasDerivAt_id' _).const_sub 1).const_mul q0).cosh.const_mul (b0 * q0))
  rw [hder.deriv]
  norm_num

end RadicalFlowThroughALongHole
